import Mathlib

/-!
# Damped small deviations of an in-plane magnetized film

A uniformly magnetized thin film has its magnetization close to an in-plane field H, and a voltage modulates its perpendicular anisotropy. The unit magnetization vector has the small components y (in the plane, perpendicular to H) and z (along the film normal), with time derivatives yd and zd. The Gilbert damping constant is d. With γ₀ = μ₀γ, where γ is the gyromagnetic ratio, the stiffness coefficients are a = γ₀H and b = γ₀(H + M_eff − δH_k cos Ωt). Here M_eff is the static easy-plane field, δH_k the peak change of the anisotropy field, Ω the angular frequency of the modulation and t the time; b is the value at one instant. The premises are the linearized equations of motion solved for yd and zd, with a, b, d, y and z positive.
-/

open Real

namespace DampedSmallDeviationsOfAnIn

/-- The rates yd and zd from the solved equations of motion satisfy the linearized equation yd + b z + d zd = 0, in which the damping term contains the out-of-plane rate. -/
theorem solved_rates_satisfy_in_plane_equation (a b d y z yd zd : ℝ) (ha : 0 < a) (hb : 0 < b) (hd : 0 < d) (hy : 0 < y) (hz : 0 < z)
    (eyd : yd = ((-b) * z - d * a * y) / (1 + d ^ 2))
    (ezd : zd = (a * y - d * b * z) / (1 + d ^ 2)) :
    yd + b * z + d * zd = 0 := by
  subst ezd eyd
  field_simp
  ring

/-- The rate of change of (a y² + b z²)/2 at fixed stiffness b equals −d (yd² + zd²), the Gilbert damping term. -/
theorem quadratic_form_rate_eq_neg_gilbert_dissipation (a b d y z yd zd : ℝ) (ha : 0 < a) (hb : 0 < b) (hd : 0 < d) (hy : 0 < y) (hz : 0 < z)
    (eyd : yd = ((-b) * z - d * a * y) / (1 + d ^ 2))
    (ezd : zd = (a * y - d * b * z) / (1 + d ^ 2)) :
    a * y * yd + b * z * zd = (-d) * (yd ^ 2 + zd ^ 2) := by
  subst ezd eyd
  field_simp
  ring

end DampedSmallDeviationsOfAnIn
